import Mathlib

/-!
# Sheet Density and Charge Response of a Dual-Gate Film

An undoped semiconductor film lies between two insulators, each with its own gate. The electrons are nondegenerate with a constant quasi-Fermi level, and the insulators and interfaces carry no charge. Below threshold, the electron charge is left out and the potential is linear across the film. g1 and g2 are the potentials at surfaces 1 and 2, divided by the thermal voltage kT/q.

The second theorem concerns the potential shift that electron charge causes at fixed gate voltages. L is the film thickness, ep its permittivity and x the depth from surface 1. r1 and r2 are the inverse capacitances per area of insulators 1 and 2. Ax and Bx are the inverse capacitances per area from depth x to gate 1 and to gate 2, and Sg is the one from gate to gate.
-/

open Real

namespace SheetDensityAndChargeResponseOf

/-- For positive, unequal surface potentials, the sheet density written with the Boltzmann factor of surface 1 and the potential difference equals the form that treats both surfaces alike. Both sides are in units of the film thickness times the electron density at zero potential. -/
theorem sheet_density_eq_symmetric_form (g1 g2 : ℝ) (hg1 : 0 < g1) (hg2 : 0 < g2) (hne : g1 - g2 ≠ 0) :
    exp g1 * (1 - exp (-(g1 - g2))) / (g1 - g2) = (exp g1 - exp g2) / (g1 - g2) := by
  simp only [Real.exp_add, Real.exp_sub, Real.exp_neg]
  field_simp

/-- The lowering of the potential at depth x per unit of electron charge per area at that same depth is Ax·Bx/Sg. It equals a quarter of the gate-to-gate inverse capacitance Sg, minus the squared difference of Ax and Bx divided by 4·Sg. -/
theorem local_charge_response_eq_quarter_total_sub_square (x L ep r1 r2 Ax Bx Sg : ℝ) (hx : 0 < x) (hL : 0 < L) (hep : 0 < ep) (hr1 : 0 < r1)
    (hr2 : 0 < r2) (eAx : Ax = r1 + x / ep) (eBx : Bx = r2 + (L - x) / ep)
    (eSg : Sg = r1 + L / ep + r2) :
    Ax * Bx / Sg = Sg / 4 - (Ax - Bx) ^ 2 / (4 * Sg) := by
  subst eSg eBx eAx
  field_simp
  ring

end SheetDensityAndChargeResponseOf
